import Mathlib

/-!
# Energy of the solution pair in two-orbital holomorphic restricted Hartree–Fock theory

Two electrons share the orbital φ = x_g·g+x_u·u, where g and u are real orthonormal even and odd orbitals of an inversion-symmetric system. In holomorphic restricted Hartree–Fock theory the coefficients may be complex, with x_g²+x_u² = 1. With w = x_u², the energy is E(w) = eg·(1−w)²+2·em·w(1−w)+eu·w². Here eg = 2h_g+(gg|gg) and eu = 2h_u+(uu|uu) are the energies of doubly occupied g and u, em = h_g+h_u+(gg|uu)+2(gu|gu), and Dsym = eg+eu−2·em; h denotes one-electron and (ij|kl) two-electron integrals. Besides g and u, a pair of stationary solutions lies at w = (eg−em)/Dsym.

The Hubbard dimer has sites a and b, zero site energy, hopping element −t and on-site repulsion U. For φ = cos(θ/2)·a+sin(θ/2)·b its energy is E(θ) = −2t·sinθ+U(1−sin²θ/2), and the pair lies at sinθ = −2t/U. These energy expressions and stationary points are taken as given.
-/

open Real

namespace EnergyOfTheSolutionPairIn

/-- For Dsym ≠ 0, the energy E(w) at the pair's weight w = (eg − em)/Dsym equals (eg·eu − em²)/Dsym. -/
theorem energy_at_pair_weight (eg eu em Dsym : ℝ) (hne : Dsym ≠ 0) (eDsym : Dsym = eg + eu - 2 * em) :
    eg * (1 - (eg - em) / Dsym) ^ 2 + 2 * em * ((eg - em) / Dsym) * (1 - (eg - em) / Dsym) + eu * ((eg - em) / Dsym) ^ 2 = (eg * eu - em ^ 2) / Dsym := by
  subst eDsym
  grind

/-- For t > 0 and U > 0, inserting sinθ = −2t/U into the Hubbard dimer energy gives U + 2t²/U. -/
theorem hubbard_dimer_pair_energy (t U : ℝ) (ht : 0 < t) (hU : 0 < U) :
    (-2) * t * ((-2) * t / U) + U * (1 - ((-2) * t / U) ^ 2 / 2) = U + 2 * t ^ 2 / U := by
  field_simp
  ring

/-- For t > 0, U > 0 and a nonzero denominator, the pair energy (eg·eu − em²)/(eg + eu − 2·em) at the Hubbard dimer values eg = U/2 − 2t, eu = U/2 + 2t and em = 3U/2 equals U + 2t²/U. -/
theorem pair_energy_formula_at_hubbard_values (t U : ℝ) (ht : 0 < t) (hU : 0 < U)
    (hne : U / 2 - 2 * t + (U / 2 + 2 * t) - 2 * (3 * U / 2) ≠ 0) :
    ((U / 2 - 2 * t) * (U / 2 + 2 * t) - (3 * U / 2) ^ 2) / (U / 2 - 2 * t + (U / 2 + 2 * t) - 2 * (3 * U / 2)) = U + 2 * t ^ 2 / U := by
  grind

/-- For Dsym ≠ 0, the pair energy (eg·eu − em²)/Dsym minus the energy eu of the doubly occupied odd orbital equals −(eu − em)²/Dsym. -/
theorem pair_energy_minus_odd_orbital_energy (eg eu em Dsym : ℝ) (hne : Dsym ≠ 0) (eDsym : Dsym = eg + eu - 2 * em) :
    (eg * eu - em ^ 2) / Dsym - eu = (-(eu - em) ^ 2) / Dsym := by
  subst eDsym
  grind

end EnergyOfTheSolutionPairIn
